import Mathlib

/-!
# Gate control of a fully depleted pillar transistor

An n-channel pillar transistor is fully depleted, with constant fixed charge Qf per gate area. Its channel potential p couples to the gate through Cg and to a reference electrode at potential VR through Cr, both capacitances per gate area. G is the gate voltage, Phi the work-function offset of the gate in volts, and pT the value of p at threshold, with the source at 0. The threshold voltage is Phi + pT + Cr / Cg * (pT - VR) - Qf / Cg, written w in the second theorem. There, n is the body factor 1 + Cr / Cg and u the thermal voltage k_BT/q. Below threshold, the electron charge is left out of the electrostatics, and electrons obey Boltzmann statistics and move by diffusion. With the source at 0 and a saturated drain, (G - w) / (n * u * log 10) is then the decimal logarithm of the current divided by its value at threshold.
-/

open Real

namespace GateControlOfAFullyDepleted

/-- The magnitude of the electron charge per gate area equals Cg times the following voltage: the gate voltage minus the threshold voltage, minus the body factor times the difference between the channel potential and its threshold value. -/
theorem electron_charge_magnitude_relative_to_threshold (Cg Cr G Phi VR Qf p pT : ℝ) (hCg : 0 < Cg) (hCr : 0 < Cr) (hG : 0 < G) (hPhi : 0 < Phi)
    (hVR : 0 < VR) (hQf : 0 < Qf) (hp : 0 < p) (hpT : 0 < pT) :
    Cg * (G - Phi - p) + Cr * (VR - p) + Qf = Cg * (G - (Phi + pT + Cr / Cg * (pT - VR) - Qf / Cg) - (1 + Cr / Cg) * (p - pT)) := by
  field_simp
  ring

/-- The subthreshold swing, which is the reciprocal of the derivative of the decimal logarithm of the current with respect to the gate voltage, equals the body factor times the thermal voltage times the natural logarithm of 10. -/
theorem subthreshold_swing_per_decade (G n w u : ℝ) (hG : 0 < G) (hn : 0 < n) (hw : 0 < w) (hu : 0 < u)
    (hne : deriv (fun G ↦ (G - w) / (n * u * log 10)) G ≠ 0) (hne1 : n * u * log 10 ≠ 0) :
    1 / deriv (fun G ↦ (G - w) / (n * u * log 10)) G = n * u * log 10 := by
  have hder : HasDerivAt (fun G ↦ (G - w) / (n * u * log 10)) _ G :=
    ((hasDerivAt_id' _).sub_const w).div_const (n * u * log 10)
  rw [hder.deriv]
  field_simp

end GateControlOfAFullyDepleted
